import Mathlib

/-!
# Self-boosting in an inhibited NAND string: transferred charge and tunnel-layer voltage

A boosted NAND region has m equal charge-trap cells with constant capacitances Cb (gate to storage layer), Ct (storage layer to channel) and Cs (channel to body). Cg = Cb·Ct/(Cb + Ct) is the gate-stack capacitance and rr = Cg/(Cg + Cs) the coupling ratio. All channels are precharged to V0, and no charge leaks. The program gate rises by G and the m − 1 pass gates by P. With the program cell isolated by an ideal switch, the pass channels reach V0 + rr·P. With the switch closed, all channels share the potential V0 + rr·(P + (G − P)/m). A storage layer with fixed charge Qs, between a gate at potential U and a channel at potential y, has potential (Qs + Cb·U + Ct·y)/(Cb + Ct). Potentials are measured from the body. The theorems take these expressions as given and all symbols as positive.
-/

open Real

namespace SelfBoostingInAnInhibitedNand

/-- The charge that the m − 1 pass cells, each of capacitance Cg + Cs at fixed gate potential, receive in going from V0 + rr·P to the common potential equals Cg·(G − P)·(1 − 1/m). -/
theorem charge_received_by_pass_cells (Cb Ct Cs G P V0 m Cg rr : ℝ) (hCb : 0 < Cb) (hCt : 0 < Ct) (hCs : 0 < Cs) (hG : 0 < G)
    (hP : 0 < P) (hV0 : 0 < V0) (hm : 0 < m) (eCg : Cg = Cb * Ct / (Cb + Ct))
    (err : rr = Cg / (Cg + Cs)) :
    (m - 1) * (Cg + Cs) * (V0 + rr * (P + (G - P) / m) - (V0 + rr * P)) = Cg * (G - P) * (1 - 1 / m) := by
  subst err eCg
  field_simp
  ring

/-- At fixed gate potential U and stored charge Qs, the voltage across the tunnel layer (storage-layer potential minus channel potential) has derivative −Cb/(Cb + Ct) with respect to the channel potential y. -/
theorem tunnel_voltage_derivative_wrt_channel_potential (Cb Ct y Qs U : ℝ) (hCb : 0 < Cb) (hCt : 0 < Ct) (hy : 0 < y) (hQs : 0 < Qs) (hU : 0 < U) :
    deriv (fun y ↦ (Qs + Cb * U + Ct * y) / (Cb + Ct) - y) y = (-Cb) / (Cb + Ct) := by
  have hder : HasDerivAt (fun y ↦ (Qs + Cb * U + Ct * y) / (Cb + Ct) - y) _ y :=
    ((((hasDerivAt_id' _).const_mul Ct).const_add (Qs + Cb * U)).div_const (Cb + Ct)).fun_sub (hasDerivAt_id' _)
  rw [hder.deriv]
  field_simp
  ring

end SelfBoostingInAnInhibitedNand
